import Mathlib

/-!
# Thermal stress in and around a long via in silicon

A long cylindrical via of radius a is bonded to laterally unbounded silicon, and the temperature changes uniformly. Both materials are linear elastic and isotropic, with the same Young's modulus Ey, Poisson ratio nu and Lamé constants lam and G (the shear modulus). Displacements and strains are measured from the free thermal expansion of the silicon, and the total axial strain is zero. The via then has the misfit strain ee > 0 in each direction, which is the difference of the expansion coefficients (via minus silicon) times the temperature change.

At distance r from the axis, the radial displacement is uv = A·r in the via and us = A·a²/r in the silicon, with A = (1 + nu)·ee/(2(1 − nu)). The sum of the three elastic strains in the via is tv, and S = Ey·ee/(2(1 − nu)) is the stress scale. In the last theorem, the silicon instead ends at the outer radius b.
-/

open Real

namespace ThermalStressInAndAroundA

/-- With the displacement us, Hooke's law gives the radial stress −S·a²/r² in the silicon. -/
theorem silicon_radial_stress (r a Ey ee nu G S lam A us : ℝ) (hr : 0 < r) (ha : 0 < a) (hEy : 0 < Ey) (hee : 0 < ee)
    (hnu : 0 < nu) (hne : 2 * (1 - nu) ≠ 0) (hne1 : (1 + nu) * (1 - 2 * nu) ≠ 0)
    (eG : G = Ey / (2 * (1 + nu))) (eS : S = Ey * ee / (2 * (1 - nu)))
    (elam : lam = Ey * nu / ((1 + nu) * (1 - 2 * nu)))
    (eA : A = (1 + nu) * ee / (2 * (1 - nu))) (eus : us = A * a ^ 2 / r) :
    (lam + 2 * G) * deriv (fun r ↦ (1 + nu) * ee / (2 * (1 - nu)) * a ^ 2 / r) r + lam * us / r = (-S) * a ^ 2 / r ^ 2 := by
  subst eus eA elam eS eG
  have hder : HasDerivAt (fun r ↦ (1 + nu) * ee / (2 * (1 - nu)) * a ^ 2 / r) _ r :=
    (hasDerivAt_const _ ((1 + nu) * ee / (2 * (1 - nu)) * a ^ 2)).fun_div (hasDerivAt_id' _) (by positivity)
  rw [hder.deriv]
  grind

/-- With the displacement us, Hooke's law gives the hoop stress S·a²/r² in the silicon. -/
theorem silicon_hoop_stress (r a Ey ee nu G S lam A us : ℝ) (hr : 0 < r) (ha : 0 < a) (hEy : 0 < Ey) (hee : 0 < ee)
    (hnu : 0 < nu) (hne : 2 * (1 - nu) ≠ 0) (hne1 : (1 + nu) * (1 - 2 * nu) ≠ 0)
    (eG : G = Ey / (2 * (1 + nu))) (eS : S = Ey * ee / (2 * (1 - nu)))
    (elam : lam = Ey * nu / ((1 + nu) * (1 - 2 * nu)))
    (eA : A = (1 + nu) * ee / (2 * (1 - nu))) (eus : us = A * a ^ 2 / r) :
    lam * deriv (fun r ↦ (1 + nu) * ee / (2 * (1 - nu)) * a ^ 2 / r) r + (lam + 2 * G) * us / r = S * a ^ 2 / r ^ 2 := by
  subst eus eA elam eS eG
  have hder : HasDerivAt (fun r ↦ (1 + nu) * ee / (2 * (1 - nu)) * a ^ 2 / r) _ r :=
    (hasDerivAt_const _ ((1 + nu) * ee / (2 * (1 - nu)) * a ^ 2)).fun_div (hasDerivAt_id' _) (by positivity)
  rw [hder.deriv]
  field_simp
  ring

/-- With the displacement uv and the misfit strain ee, Hooke's law gives the radial stress −S in the via. -/
theorem via_radial_stress (r Ey ee nu G S lam A uv tv : ℝ) (hr : 0 < r) (hEy : 0 < Ey) (hee : 0 < ee)
    (hnu : 0 < nu) (hne : 2 * (1 - nu) ≠ 0) (hne1 : (1 + nu) * (1 - 2 * nu) ≠ 0)
    (eG : G = Ey / (2 * (1 + nu))) (eS : S = Ey * ee / (2 * (1 - nu)))
    (elam : lam = Ey * nu / ((1 + nu) * (1 - 2 * nu)))
    (eA : A = (1 + nu) * ee / (2 * (1 - nu))) (euv : uv = A * r)
    (etv : tv = deriv (fun r ↦ (1 + nu) * ee / (2 * (1 - nu)) * r) r + uv / r - 3 * ee) :
    lam * tv + 2 * G * (deriv (fun r ↦ (1 + nu) * ee / (2 * (1 - nu)) * r) r - ee) = -S := by
  subst etv euv eA elam eS eG
  have hder : HasDerivAt (fun r ↦ (1 + nu) * ee / (2 * (1 - nu)) * r) _ r :=
    (hasDerivAt_id' _).const_mul ((1 + nu) * ee / (2 * (1 - nu)))
  rw [hder.deriv]
  grind

/-- With the displacement uv and the misfit strain ee, Hooke's law gives the hoop stress −S in the via. -/
theorem via_hoop_stress (r Ey ee nu G S lam A uv tv : ℝ) (hr : 0 < r) (hEy : 0 < Ey) (hee : 0 < ee)
    (hnu : 0 < nu) (hne : 2 * (1 - nu) ≠ 0) (hne1 : (1 + nu) * (1 - 2 * nu) ≠ 0)
    (eG : G = Ey / (2 * (1 + nu))) (eS : S = Ey * ee / (2 * (1 - nu)))
    (elam : lam = Ey * nu / ((1 + nu) * (1 - 2 * nu)))
    (eA : A = (1 + nu) * ee / (2 * (1 - nu))) (euv : uv = A * r)
    (etv : tv = deriv (fun r ↦ (1 + nu) * ee / (2 * (1 - nu)) * r) r + uv / r - 3 * ee) :
    lam * tv + 2 * G * (uv / r - ee) = -S := by
  subst etv euv eA elam eS eG
  have hder : HasDerivAt (fun r ↦ (1 + nu) * ee / (2 * (1 - nu)) * r) _ r :=
    (hasDerivAt_id' _).const_mul ((1 + nu) * ee / (2 * (1 - nu)))
  rw [hder.deriv]
  grind

/-- With zero total axial strain, Hooke's law gives the axial stress −2S in the via. -/
theorem via_axial_stress (r Ey ee nu G S lam A uv tv : ℝ) (hr : 0 < r) (hEy : 0 < Ey) (hee : 0 < ee)
    (hnu : 0 < nu) (hne : 2 * (1 - nu) ≠ 0) (hne1 : (1 + nu) * (1 - 2 * nu) ≠ 0)
    (eG : G = Ey / (2 * (1 + nu))) (eS : S = Ey * ee / (2 * (1 - nu)))
    (elam : lam = Ey * nu / ((1 + nu) * (1 - 2 * nu)))
    (eA : A = (1 + nu) * ee / (2 * (1 - nu))) (euv : uv = A * r)
    (etv : tv = deriv (fun r ↦ (1 + nu) * ee / (2 * (1 - nu)) * r) r + uv / r - 3 * ee) :
    lam * tv - 2 * G * ee = (-2) * S := by
  subst etv euv eA elam eS eG
  have hder : HasDerivAt (fun r ↦ (1 + nu) * ee / (2 * (1 - nu)) * r) _ r :=
    (hasDerivAt_id' _).const_mul ((1 + nu) * ee / (2 * (1 - nu)))
  rw [hder.deriv]
  grind

/-- A uniform stress with radial and hoop components S·a²/b² and axial component 2S·a²/b² produces the axial strain ee·a²/b². -/
theorem axial_strain_of_added_uniform_stress (a b Ey ee nu S : ℝ) (ha : 0 < a) (hb : 0 < b) (hEy : 0 < Ey) (hee : 0 < ee)
    (hnu : 0 < nu) (hne : 2 * (1 - nu) ≠ 0) (eS : S = Ey * ee / (2 * (1 - nu))) :
    (2 * S - 2 * nu * S) * a ^ 2 / (b ^ 2 * Ey) = ee * a ^ 2 / b ^ 2 := by
  subst eS
  grind

end ThermalStressInAndAroundA
